import Mathlib

/-!
# Collisionless plasma oscillation with the electric field frozen over each time step

Carriers of uniform density oscillate with small amplitude against a fixed neutralising background, with plasma frequency ω_p and without pressure or collisions. As in ensemble Monte Carlo simulation, the field is computed from the positions at the start of each time step Δt and then held fixed, while the flight is integrated exactly. The acceleration throughout a step is thus −ω_p² times the mean displacement at its start.

In the theorems, th = ω_p·Δt > 0 is the dimensionless step, x is the mean displacement at the start of the step, and u is the mean velocity at that time divided by ω_p. One step maps (x, u) to

x′ = (1 − th²/2)·x + th·u,
u′ = u − th·x.

The matrix of this map has trace T = 2 − th²/2 and determinant D = 1 + th²/2.
-/

open Real

namespace CollisionlessPlasmaOscillationWithTheElectric

/-- The discriminant T² − 4D of the characteristic polynomial of the collisionless frozen-field step equals th²(th² − 16)/4. -/
theorem collisionless_step_discriminant (th : ℝ) (hth : 0 < th) :
    (2 - th ^ 2 / 2) ^ 2 - 4 * (1 + th ^ 2 / 2) = th ^ 2 * (th ^ 2 - 16) / 4 := by
  ring

/-- One collisionless frozen-field step multiplies the quadratic form u² + x² − th·x·u/2 in the mean displacement and scaled mean velocity by exactly 1 + th²/2. -/
theorem collisionless_step_scales_quadratic_form (th x u : ℝ) (hth : 0 < th) :
    (u - th * x) ^ 2 + ((1 - th ^ 2 / 2) * x + th * u) ^ 2 - th / 2 * ((1 - th ^ 2 / 2) * x + th * u) * (u - th * x) = (1 + th ^ 2 / 2) * (u ^ 2 + x ^ 2 - th * x * u / 2) := by
  ring

end CollisionlessPlasmaOscillationWithTheElectric
